import Mathlib

/-!
# Reflection amplitude of a film on a half-space: departure from the front-surface value

A plane wave falls at normal incidence from an ambient of index 1 onto a uniform film that covers a half-space. Amplitudes are those of the electric field, and only real values are treated.

In the first theorem, s is the reflection amplitude of the front surface alone, and x is the ratio of the backward to the forward wave in the film, taken at the front surface. The reflection amplitude of the whole film is taken as (s + x)/(1 + s·x). Both s and x are positive here; for s this means a film index below 1.

In the second theorem, p is the refractive index of the film, which may be any positive real number, and the reflection amplitude of the front surface is written out as (1 − p)/(1 + p).
-/

open Real

namespace ReflectionAmplitudeOfAFilmOn

/-- For positive s and x, the reflection amplitude of the film minus that of the front surface alone equals (1 − s²)·x/(1 + s·x). -/
theorem film_amplitude_sub_front_surface_amplitude (x s : ℝ) (hx : 0 < x) (hs : 0 < s) :
    (s + x) / (1 + s * x) - s = (1 - s ^ 2) * x / (1 + s * x) := by
  field_simp
  ring

/-- For a film of real index p > 0, one minus the square of the front-surface reflection amplitude equals 4p/(1 + p)². -/
theorem one_sub_front_surface_amplitude_sq (p : ℝ) (hp : 0 < p) :
    1 - ((1 - p) / (1 + p)) ^ 2 = 4 * p / (1 + p) ^ 2 := by
  field_simp
  ring

end ReflectionAmplitudeOfAFilmOn
